import Mathlib

/-!
# Temperature ramp for uniform growth in a hot-wall LPCVD tube with dilution by reaction products

In a hot-wall LPCVD tube, a temperature ramp offsets precursor depletion. Assume steady ideal-gas plug flow at uniform pressure, evenly spread depositing area, and a first-order Arrhenius surface reaction (activation energy Eₐ) at imposed temperature T (inlet value T₀).

The feed has precursor mole fraction y in inert carrier. Each mole reacted releases n moles of gas; ep = (n−1)·y and th = RT₀/Eₐ, with R the gas constant. At distance z along a load of length L, w = Xz/L is the conversion under uniform growth, X being its exit value.

Uniform growth requires T/T₀ = 1/(1+th·(ln(1−w)−ln(1+ep·w))). Setting ep = 0 gives the dilute profile T_d. If T_d is applied although ep > 0, the actual conversion v obeys −(1+ep)·ln(1−v)−ep·v = −ln(1−w), and the film thickness relative to the inlet is 1−ep·(2w+ln(1−w)) to first order in ep.
-/

open Real

namespace TemperatureRampForUniformGrowthIn

/-- At conversion w, the precursor flow divided by the sum of the carrier, precursor and product flows equals y(1−w)/(1+(n−1)·y·w). -/
theorem precursor_mole_fraction_at_conversion (w y n : ℝ) (hw : 0 < w) (hy : 0 < y) (hn : 0 < n)
    (hne : 1 - y + y * (1 - w) + n * y * w ≠ 0) (hne1 : 1 + (n - 1) * y * w ≠ 0) :
    y * (1 - w) / (1 - y + y * (1 - w) + n * y * w) = y * (1 - w) / (1 + (n - 1) * y * w) := by
  ring

/-- The uniform-growth profile can be written T/T₀ = (T_d/T₀)/(1−θ_d·ln(1+ep·w)), where T_d/T₀ = 1/(1+th·ln(1−w)) and θ_d = th·T_d/T₀. -/
theorem uniform_growth_profile_in_terms_of_dilute_profile (w ep th : ℝ) (hw : 0 < w) (hep : 0 < ep) (hth : 0 < th)
    (hne : 1 + th * (log (1 - w) - log (1 + ep * w)) ≠ 0)
    (hne1 : 1 - th / (1 + th * log (1 - w)) * log (1 + ep * w) ≠ 0)
    (hne2 : 1 + th * log (1 - w) ≠ 0) :
    1 / (1 + th * (log (1 - w) - log (1 + ep * w))) = 1 / (1 + th * log (1 - w)) / (1 - th / (1 + th * log (1 - w)) * log (1 + ep * w)) := by
  field_simp
  ring

/-- At fixed w, the derivative of the uniform-growth profile T/T₀ with respect to ep at ep = 0 is th·w/(1+th·ln(1−w))². -/
theorem first_order_correction_to_dilute_profile (w th : ℝ) (hw : 0 < w) (hth : 0 < th)
    (hne : 1 + th * (log (1 - w) - log (1 + 0 * w)) ≠ 0)
    (hne1 : (1 + th * log (1 - w)) ^ 2 ≠ 0) :
    deriv (fun ep ↦ 1 / (1 + th * (log (1 - w) - log (1 + ep * w)))) 0 = th * w / (1 + th * log (1 - w)) ^ 2 := by
  have hder : HasDerivAt (fun ep ↦ 1 / (1 + th * (log (1 - w) - log (1 + ep * w)))) _ 0 :=
    (hasDerivAt_const _ 1).fun_div (((((((hasDerivAt_id' _).mul_const w).const_add 1).log (by positivity)).const_sub (log (1 - w))).const_mul th).const_add 1) (by positivity)
  rw [hder.deriv]
  norm_num

/-- At the inlet, w = 0, the derivative of the uniform-growth profile T/T₀ with respect to w is th·(1+ep). -/
theorem inlet_slope_of_uniform_growth_profile (ep th : ℝ) (hep : 0 < ep) (hth : 0 < th)
    (hne : 1 + th * (log (1 - 0) - log (1 + ep * 0)) ≠ 0) :
    deriv (fun w ↦ 1 / (1 + th * (log (1 - w) - log (1 + ep * w)))) 0 = th * (1 + ep) := by
  have hder : HasDerivAt (fun w ↦ 1 / (1 + th * (log (1 - w) - log (1 + ep * w)))) _ 0 :=
    (hasDerivAt_const _ 1).fun_div ((((((hasDerivAt_id' _).const_sub 1).log (by positivity)).fun_sub ((((hasDerivAt_id' _).const_mul ep).const_add 1).log (by positivity))).const_mul th).const_add 1) (by positivity)
  rw [hder.deriv]
  ring

/-- The expression −(1+ep)·ln(1−v)−ep·v, the left side of the relation for the actual conversion on the dilute ramp, has derivative (1+ep·v)/(1−v) with respect to v. -/
theorem derivative_of_conversion_integral_on_dilute_ramp (v ep : ℝ) (hv : 0 < v) (hep : 0 < ep) (hne : 1 - v ≠ 0) :
    deriv (fun v ↦ (-(1 + ep)) * log (1 - v) - ep * v) v = (1 + ep * v) / (1 - v) := by
  have hder : HasDerivAt (fun v ↦ (-(1 + ep)) * log (1 - v) - ep * v) _ v :=
    ((((hasDerivAt_id' _).const_sub 1).log hne).const_mul (-(1 + ep))).fun_sub ((hasDerivAt_id' _).const_mul ep)
  rw [hder.deriv]
  field_simp
  ring

/-- The coefficient 2w+ln(1−w) of ep in the first-order thickness shortfall on the dilute ramp has derivative 2−1/(1−w) with respect to w. -/
theorem derivative_of_thickness_shortfall_coefficient (w : ℝ) (hw : 0 < w) (hne : 1 - w ≠ 0) :
    deriv (fun w ↦ 2 * w + log (1 - w)) w = 2 - 1 / (1 - w) := by
  have hder : HasDerivAt (fun w ↦ 2 * w + log (1 - w)) _ w :=
    ((hasDerivAt_id' _).const_mul 2).fun_add (((hasDerivAt_id' _).const_sub 1).log hne)
  rw [hder.deriv]
  ring

end TemperatureRampForUniformGrowthIn
